import Mathlib

/-!
# Sensitivity of the inferred stress coefficient and stress-free oxidation speed to the measured speeds of two wires

Two cylindrical wires oxidise at the same temperature, and the core surface of wire i (i = 1, 2) moves inward at speed vᵢ. Compressive stress in the viscous oxide slows the reaction; the assumed rate law is vᵢ = v₀ exp(−S Gᵢ vᵢ), with the same stress-free speed v₀ and the same S for both wires.

Here pᵢ = ln vᵢ, so exp pᵢ is the speed, in a unit small enough that both pᵢ are positive. Gᵢ = (2/aᵢ)[1 − (aᵢ/bᵢ)²] is the geometric factor for core radius aᵢ and outer oxide radius bᵢ. S = η(β − 1)V/(k_B T), with oxide viscosity η, oxide-to-core volume ratio β, activation volume V and temperature T. The two speeds give S = (p1 − p2)/(G2 exp p2 − G1 exp p1), with nonzero denominator, and ln v₀ = p1 + S G1 exp p1.
-/

open Real

namespace SensitivityOfTheInferredStressCoefficient

/-- The derivative of the inferred coefficient S with respect to p1 = ln v₁, at fixed p2, G1 and G2, is (1 + S G1 v₁)/(G2 v₂ − G1 v₁). -/
theorem deriv_stress_coefficient_wrt_log_speed_one (p1 p2 G1 G2 S : ℝ) (hp1 : 0 < p1) (hp2 : 0 < p2) (hG1 : 0 < G1) (hG2 : 0 < G2)
    (hne : G2 * exp p2 - G1 * exp p1 ≠ 0) (eS : S = (p1 - p2) / (G2 * exp p2 - G1 * exp p1)) :
    deriv (fun p1 ↦ (p1 - p2) / (G2 * exp p2 - G1 * exp p1)) p1 = (1 + S * G1 * exp p1) / (G2 * exp p2 - G1 * exp p1) := by
  subst eS
  have hder : HasDerivAt (fun p1 ↦ (p1 - p2) / (G2 * exp p2 - G1 * exp p1)) _ p1 :=
    ((hasDerivAt_id' _).sub_const p2).fun_div (((hasDerivAt_id' _).exp.const_mul G1).const_sub (G2 * exp p2)) hne
  rw [hder.deriv]
  field_simp
  ring

/-- The derivative of the inferred coefficient S with respect to p2 = ln v₂, at fixed p1, G1 and G2, is −(1 + S G2 v₂)/(G2 v₂ − G1 v₁). -/
theorem deriv_stress_coefficient_wrt_log_speed_two (p1 p2 G1 G2 S : ℝ) (hp1 : 0 < p1) (hp2 : 0 < p2) (hG1 : 0 < G1) (hG2 : 0 < G2)
    (hne : G2 * exp p2 - G1 * exp p1 ≠ 0) (eS : S = (p1 - p2) / (G2 * exp p2 - G1 * exp p1)) :
    deriv (fun p2 ↦ (p1 - p2) / (G2 * exp p2 - G1 * exp p1)) p2 = (-(1 + S * G2 * exp p2)) / (G2 * exp p2 - G1 * exp p1) := by
  subst eS
  have hder : HasDerivAt (fun p2 ↦ (p1 - p2) / (G2 * exp p2 - G1 * exp p1)) _ p2 :=
    ((hasDerivAt_id' _).const_sub p1).fun_div (((hasDerivAt_id' _).exp.const_mul G2).sub_const (G1 * exp p1)) hne
  rw [hder.deriv]
  field_simp
  ring

/-- The derivative of the inferred ln v₀ with respect to p1 = ln v₁, at fixed p2, G1 and G2, is G2 v₂ (1 + S G1 v₁)/(G2 v₂ − G1 v₁). -/
theorem deriv_log_stress_free_speed_wrt_log_speed_one (p1 p2 G1 G2 S : ℝ) (hp1 : 0 < p1) (hp2 : 0 < p2) (hG1 : 0 < G1) (hG2 : 0 < G2)
    (hne : G2 * exp p2 - G1 * exp p1 ≠ 0) (eS : S = (p1 - p2) / (G2 * exp p2 - G1 * exp p1)) :
    deriv (fun p1 ↦ p1 + (p1 - p2) / (G2 * exp p2 - G1 * exp p1) * G1 * exp p1) p1 = G2 * exp p2 * (1 + S * G1 * exp p1) / (G2 * exp p2 - G1 * exp p1) := by
  subst eS
  have hder : HasDerivAt (fun p1 ↦ p1 + (p1 - p2) / (G2 * exp p2 - G1 * exp p1) * G1 * exp p1) _ p1 :=
    (hasDerivAt_id' _).fun_add (((((hasDerivAt_id' _).sub_const p2).fun_div (((hasDerivAt_id' _).exp.const_mul G1).const_sub (G2 * exp p2)) hne).mul_const G1).fun_mul (hasDerivAt_id' _).exp)
  rw [hder.deriv]
  field_simp
  ring

/-- The derivative of the inferred ln v₀ with respect to p2 = ln v₂, at fixed p1, G1 and G2, is −G1 v₁ (1 + S G2 v₂)/(G2 v₂ − G1 v₁). -/
theorem deriv_log_stress_free_speed_wrt_log_speed_two (p1 p2 G1 G2 S : ℝ) (hp1 : 0 < p1) (hp2 : 0 < p2) (hG1 : 0 < G1) (hG2 : 0 < G2)
    (hne : G2 * exp p2 - G1 * exp p1 ≠ 0) (eS : S = (p1 - p2) / (G2 * exp p2 - G1 * exp p1)) :
    deriv (fun p2 ↦ p1 + (p1 - p2) / (G2 * exp p2 - G1 * exp p1) * G1 * exp p1) p2 = (-G1) * exp p1 * (1 + S * G2 * exp p2) / (G2 * exp p2 - G1 * exp p1) := by
  subst eS
  have hder : HasDerivAt (fun p2 ↦ p1 + (p1 - p2) / (G2 * exp p2 - G1 * exp p1) * G1 * exp p1) _ p2 :=
    (((((hasDerivAt_id' _).const_sub p1).fun_div (((hasDerivAt_id' _).exp.const_mul G2).sub_const (G1 * exp p1)) hne).mul_const G1).mul_const (exp p1)).const_add p1
  rw [hder.deriv]
  field_simp
  ring

end SensitivityOfTheInferredStressCoefficient
